import Mathlib

/-!
# Coulomb mixing of the (p₃/₂)² levels beyond pure jj coupling

Two electrons occupy the Dirac orbitals a = np₃/₂ and b = np₁/₂, with splitting d = ε_a − ε_b. Within np², Coulomb repulsion links a² to b² at J = 0 through V₀ = (√2/5)·g, and a² to ab at J = 2 through V₂ = (2√2/25)·kk. Here g and kk are quadrupole radial Coulomb integrals: g of the overlap density ρ_ab with itself, kk of ρ_aa with ρ_ab. In second order, the a² levels rise by V₀²/(2d) and V₂²/d.

In a model with equal radial densities, g = kk = F₂, the quadrupole integral of ρ_aa with itself, and y = F₂/d. The diagonal energies of the two-state blocks then differ by D₀ = d(2 + y/5) and D₂ = d(1 − 2y/25). Each block's squared eigenvalue separation is its discriminant D_J² + 4V_J². All variables are positive.
-/

open Real

namespace CoulombMixingOfThePLevels

/-- The second-order shifts g²/(25d) of the J = 0 level and 8kk²/(625d) of the J = 2 level of (p₃/₂)², averaged with weights 2J + 1, give (5g² + 8kk²)/(750d). -/
theorem weighted_mean_of_second_order_shifts (g kk d : ℝ) (hg : 0 < g) (hkk : 0 < kk) (hd : 0 < d) :
    (g ^ 2 / (25 * d) + 5 * 8 * kk ^ 2 / (625 * d)) / 6 = (5 * g ^ 2 + 8 * kk ^ 2) / (750 * d) := by
  ring

/-- In the equal-density model, the discriminant of the J = 0 block in units of d², (2 + y/5)² + 8y²/25, equals (9/25)[(y + 10/9)² + 800/81]. -/
theorem j0_block_discriminant_completed_square (y : ℝ) (hy : 0 < y) :
    (2 + y / 5) ^ 2 + 8 * y ^ 2 / 25 = 9 / 25 * ((y + 10 / 9) ^ 2 + 800 / 81) := by
  ring

/-- In the equal-density model, the discriminant of the J = 2 block in units of d², (1 − 2y/25)² + 32y²/625, equals (36/625)[(y − 25/18)² + 5000/324]. -/
theorem j2_block_discriminant_completed_square (y : ℝ) (hy : 0 < y) :
    (1 - 2 * y / 25) ^ 2 + 32 * y ^ 2 / 625 = 36 / 625 * ((y - 25 / 18) ^ 2 + 5000 / 324) := by
  ring

end CoulombMixingOfThePLevels
